import Mathlib

/-!
# Photon-transfer gain error from multiple pairs per photon

A silicon CCD pixel absorbs a Poisson-distributed number of photons with mean ns. Each photon independently creates one, two or three electron–hole pairs with probabilities 1 − qs − rs, qs and rs, so the mean yield is η = 1 + qs + 2·rs. Each pair's electron is collected independently with probability ps. The number S of collected electrons then has the cumulant generating function

ns·((1 − qs − rs)·u + qs·u² + rs·u³ − 1), with u = 1 − ps + ps·exp t,

where t is the auxiliary variable. Its derivative at t = 0 is the mean ⟨S⟩.

The variable x is the excess Var S/⟨S⟩ − 1 over Poisson noise. For linear, noiseless readout without dark charge, the photon-transfer estimate of the gain (electrons per digital number) has relative error δ = −x/(1 + x).
-/

open Real

namespace PhotonTransferGainErrorFromMultiple

/-- For positive ns, ps, qs and rs, the derivative of the cumulant generating function with respect to t at t = 0, the mean number of collected electrons, equals ns·ps·(1 + qs + 2·rs). -/
theorem mean_signal_from_cumulant_generating_function (ns ps qs rs : ℝ) (hns : 0 < ns) (hps : 0 < ps) (hqs : 0 < qs) (hrs : 0 < rs) :
    deriv (fun t ↦ ns * ((1 - qs - rs) * (1 - ps + ps * exp t) + qs * (1 - ps + ps * exp t) ^ 2 + rs * (1 - ps + ps * exp t) ^ 3 - 1)) 0 = ns * ps * (1 + qs + 2 * rs) := by
  have hder : HasDerivAt (fun t ↦ ns * ((1 - qs - rs) * (1 - ps + ps * exp t) + qs * (1 - ps + ps * exp t) ^ 2 + rs * (1 - ps + ps * exp t) ^ 3 - 1)) _ 0 :=
    (((((((hasDerivAt_id' _).exp.const_mul ps).const_add (1 - ps)).const_mul (1 - qs - rs)).fun_add (((((hasDerivAt_id' _).exp.const_mul ps).const_add (1 - ps)).fun_pow 2).const_mul qs)).fun_add (((((hasDerivAt_id' _).exp.const_mul ps).const_add (1 - ps)).fun_pow 3).const_mul rs)).sub_const 1).const_mul ns
  rw [hder.deriv]
  simp
  ring

/-- For positive excess x, the magnitude of the relative gain error, |δ| = x/(1 + x), has derivative 1/(1 + x)² with respect to x. -/
theorem derivative_of_gain_error_magnitude_in_excess_noise (x : ℝ) (hx : 0 < x) :
    deriv (fun x ↦ x / (1 + x)) x = 1 / (1 + x) ^ 2 := by
  have hder : HasDerivAt (fun x ↦ x / (1 + x)) _ x :=
    (hasDerivAt_id' _).fun_div ((hasDerivAt_id' _).const_add 1) (by positivity)
  rw [hder.deriv]
  ring

end PhotonTransferGainErrorFromMultiple
